import Mathlib

/-!
# Correcting a bowl-shaped film thickness profile with concentric zones

A deposited film on a disc of radius R has thickness h₀ + As·u, with u = r²/R²; As > 0 is rim minus centre thickness. To minimise the area-averaged squared deviation from the original mean, each of n concentric zones adds a constant thickness (its level); j numbers zones outwards, and w is a zone's area fraction. A zone's best level is As·(1/2 − its midpoint in u); the variance ratio (corrected/uncorrected) is then Σw³.

Alternatively, two equal-area zones add −A·g, where g rises from −1 to 1, linearly in u, across a band of area fraction t centred on u = 1/2. ⟨·⟩ denotes the area average.

In a two-zone precursor injector, p is the inner zone's fraction of the face area; the originally uniform flow per area is multiplied by 1 + ds inside and 1 − ds outside.
-/

open Real

namespace CorrectingABowlShapedFilmThickness

/-- The cube of a zone's area fraction w equals its equal-area value 1/n³, plus the linear term (3/n²)(w − 1/n), plus the remainder (w − 1/n)²(w + 2/n). -/
theorem area_fraction_cube_expanded_about_equal_areas (w n : ℝ) (hw : 0 < w) (hn : 0 < n) :
    w ^ 3 = 1 / n ^ 3 + 3 / n ^ 2 * (w - 1 / n) + (w - 1 / n) ^ 2 * (w + 2 / n) := by
  ring

/-- For zone j of n equal-area zones, whose midpoint in u is (2j − 1)/(2n), the level As·(1/2 − midpoint) equals As·(n + 1 − 2j)/(2n). -/
theorem level_of_equal_area_zone (As j n : ℝ) (hAs : 0 < As) (hj : 0 < j) (hn : 0 < n) :
    As * (1 / 2 - (2 * j - 1) / (2 * n)) = As * (n + 1 - 2 * j) / (2 * n) := by
  field_simp
  ring

/-- At the outer edge u = j/n of equal-area zone j, the uncorrected deviation from the mean, As·(j/n − 1/2), plus the zone's level equals As/(2n), whatever j is. -/
theorem residual_at_outer_edge_of_equal_area_zone (As j n : ℝ) (hAs : 0 < As) (hj : 0 < j) (hn : 0 < n) :
    As * (j / n - 1 / 2) + As * (n + 1 - 2 * j) / (2 * n) = As / (2 * n) := by
  field_simp
  ring

/-- The expression n²(2n + 1)² for the sum of the cubes up to (2n)³, less the expression 2n²(n + 1)² for the even ones, equals n²(2n² − 1). This difference is the numerator of Σw³ for zones of equal radial width, where w = (2j − 1)/n². -/
theorem all_cubes_minus_even_cubes_closed_form (n : ℝ) (hn : 0 < n) :
    n ^ 2 * (2 * n + 1) ^ 2 - 2 * n ^ 2 * (n + 1) ^ 2 = n ^ 2 * (2 * n ^ 2 - 1) := by
  ring

/-- For a transition band of area fraction t, the quotient of ⟨(u − 1/2)·g⟩ = (3 − t²)/12 and ⟨g²⟩ = (3 − 2t)/3, which is the expression for the best A/As, simplifies to (3 − t²)/(4(3 − 2t)). -/
theorem soft_boundary_amplitude_ratio (t : ℝ) (ht : 0 < t) (hne : (3 - 2 * t) / 3 ≠ 0) (hne1 : 4 * (3 - 2 * t) ≠ 0) :
    (3 - t ^ 2) / 12 / ((3 - 2 * t) / 3) = (3 - t ^ 2) / (4 * (3 - 2 * t)) := by
  field_simp
  ring

/-- The variance ratio 1/4 of two sharp equal-area zones, minus the variance ratio (1 − t)³(3 + t)/(4(3 − 2t)) of a transition band with the best amplitude, equals t(6(1 − t) + t³)/(4(3 − 2t)). -/
theorem sharp_minus_soft_boundary_variance_ratio (t : ℝ) (ht : 0 < t) (hne : 4 * (3 - 2 * t) ≠ 0) :
    1 / 4 - (1 - t) ^ 3 * (3 + t) / (4 * (3 - 2 * t)) = t * (6 * (1 - t) + t ^ 3) / (4 * (3 - 2 * t)) := by
  grind

/-- As fractions of the original total flow, the inner flow p(1 + ds) and the outer flow (1 − p)(1 − ds) add up to 1 − (1 − 2p)·ds. -/
theorem total_flow_ratio_of_two_zone_injector (p ds : ℝ) (hp : 0 < p) (hds : 0 < ds) :
    p * (1 + ds) + (1 - p) * (1 - ds) = 1 - (1 - 2 * p) * ds := by
  ring

/-- The inner zone's share of the total flow, p(1 + ds)/(1 − (1 − 2p)·ds), has the derivative 2p(1 − p)/(1 − (1 − 2p)·ds)² with respect to ds, for positive p and ds and nonzero total flow. -/
theorem derivative_of_inner_flow_share (p ds : ℝ) (hp : 0 < p) (hds : 0 < ds) (hne : 1 - (1 - 2 * p) * ds ≠ 0)
    (hne1 : (1 - (1 - 2 * p) * ds) ^ 2 ≠ 0) :
    deriv (fun ds ↦ p * (1 + ds) / (1 - (1 - 2 * p) * ds)) ds = 2 * p * (1 - p) / (1 - (1 - 2 * p) * ds) ^ 2 := by
  have hder : HasDerivAt (fun ds ↦ p * (1 + ds) / (1 - (1 - 2 * p) * ds)) _ ds :=
    (((hasDerivAt_id' _).const_add 1).const_mul p).fun_div (((hasDerivAt_id' _).const_mul (1 - 2 * p)).const_sub 1) hne
  rw [hder.deriv]
  ring

end CorrectingABowlShapedFilmThickness
